import Mathlib

/-!
# Dilution of a gas–solid equilibrium by an inert carrier at constant temperature and pressure

An inert carrier (amount mI) dilutes ideal gases equilibrated with pure solids through one reaction, at fixed temperature T and pressure P. Three gases have amounts m1, m2, m3 and stoichiometric coefficients v1, v2, v3 (negative for reactants); vs is a solid's coefficient, lam a common factor. Define dv=Σvᵢ, nR=Σmᵢ, nt=nR+mI, Sg=Σvᵢ²/mᵢ and pairs=Σmᵢmⱼ(vᵢ/mᵢ−vⱼ/mⱼ)² over i<j. Dg=Sg−dv²/nt is the curvature (∂²G/∂ξ²)/RT, with Gibbs energy G, extent ξ and gas constant R. The shift formula dξ/dmI=dv/(nt·Dg) is taken as given.

For sublimation B(s)=A(g), nA is the vapour amount, w the initial solid amount, r the equilibrium vapour pressure over P.

For WF₆+3H₂=W(s)+6HF, starting from amounts a of WF₆ and 3a of H₂, x=ξ/a is the conversion, yy and Nx are the helium and total gas amounts over a, pr is P over the standard pressure, and Qx is the reaction quotient.
-/

open Real

namespace DilutionOfAGasSolidEquilibrium

/-- For three reacting gases with positive amounts, Sg·nR − dv² equals the sum over pairs of gases of mᵢmⱼ(vᵢ/mᵢ − vⱼ/mⱼ)². -/
theorem cauchy_schwarz_gap_eq_pair_sum (m1 m2 m3 v1 v2 v3 Sg dv nR pairs : ℝ) (hm1 : 0 < m1) (hm2 : 0 < m2) (hm3 : 0 < m3)
    (eSg : Sg = v1 ^ 2 / m1 + v2 ^ 2 / m2 + v3 ^ 2 / m3) (edv : dv = v1 + v2 + v3)
    (enR : nR = m1 + m2 + m3)
    (epairs : pairs = m1 * m2 * (v1 / m1 - v2 / m2) ^ 2 + m1 * m3 * (v1 / m1 - v3 / m3) ^ 2 + m2 * m3 * (v2 / m2 - v3 / m3) ^ 2) :
    Sg * nR - dv ^ 2 = pairs := by
  subst epairs enR edv eSg
  field_simp
  ring

/-- For three reacting gases and a carrier, all in positive amounts, the curvature Dg is the sum of a carrier term mI·Sg/nt and a composition term pairs/nt. -/
theorem curvature_eq_carrier_term_add_pair_term (m1 m2 m3 mI v1 v2 v3 Sg dv nR nt Dg pairs : ℝ) (hm1 : 0 < m1) (hm2 : 0 < m2)
    (hm3 : 0 < m3) (hmI : 0 < mI) (eSg : Sg = v1 ^ 2 / m1 + v2 ^ 2 / m2 + v3 ^ 2 / m3)
    (edv : dv = v1 + v2 + v3) (enR : nR = m1 + m2 + m3) (ent : nt = nR + mI)
    (eDg : Dg = Sg - dv ^ 2 / nt)
    (epairs : pairs = m1 * m2 * (v1 / m1 - v2 / m2) ^ 2 + m1 * m3 * (v1 / m1 - v3 / m3) ^ 2 + m2 * m3 * (v2 / m2 - v3 / m3) ^ 2) :
    Dg = mI * Sg / nt + pairs / nt := by
  subst epairs eDg ent enR edv eSg
  field_simp
  ring

/-- If each of three gas coefficients is the same positive multiple lam of that gas's amount, then Σvᵢ²/mᵢ = (Σvᵢ)²/nR. These are the two terms whose difference is the curvature without carrier. -/
theorem curvature_terms_equal_for_proportional_coefficients (m1 m2 m3 lam nR : ℝ) (hm1 : 0 < m1) (hm2 : 0 < m2) (hm3 : 0 < m3) (hlam : 0 < lam)
    (enR : nR = m1 + m2 + m3) :
    (lam * m1) ^ 2 / m1 + (lam * m2) ^ 2 / m2 + (lam * m3) ^ 2 / m3 = (lam * nR) ^ 2 / nR := by
  subst enR
  field_simp

/-- The expression vs·dv/(nt·Dg) for the change in a solid's amount per amount of carrier added is unchanged when all stoichiometric coefficients are multiplied by the same positive factor, provided the denominators are nonzero. -/
theorem solid_shift_invariant_under_coefficient_scaling (m1 m2 m3 mI lam v1 v2 v3 vs Sg dv nR nt Dg : ℝ) (hm1 : 0 < m1) (hm2 : 0 < m2)
    (hm3 : 0 < m3) (hmI : 0 < mI) (hlam : 0 < lam)
    (hne : nt * ((lam * v1) ^ 2 / m1 + (lam * v2) ^ 2 / m2 + (lam * v3) ^ 2 / m3 - (lam * dv) ^ 2 / nt) ≠ 0)
    (hne1 : nt * Dg ≠ 0) (eSg : Sg = v1 ^ 2 / m1 + v2 ^ 2 / m2 + v3 ^ 2 / m3)
    (edv : dv = v1 + v2 + v3) (enR : nR = m1 + m2 + m3) (ent : nt = nR + mI)
    (eDg : Dg = Sg - dv ^ 2 / nt) :
    lam * vs * (lam * dv) / (nt * ((lam * v1) ^ 2 / m1 + (lam * v2) ^ 2 / m2 + (lam * v3) ^ 2 / m3 - (lam * dv) ^ 2 / nt)) = vs * dv / (nt * Dg) := by
  subst eDg ent enR edv eSg
  field_simp

/-- In sublimation, the vapour amount nA = mI·r/(1 − r) satisfies the equilibrium condition that the vapour's mole fraction nA/(nA + mI) equals r. -/
theorem sublimation_amount_satisfies_equilibrium (mI r nA : ℝ) (hmI : 0 < mI) (hr : 0 < r) (hne : 1 - r ≠ 0) (hne1 : nA + mI ≠ 0)
    (enA : nA = mI * r / (1 - r)) :
    nA / (nA + mI) = r := by
  subst enA
  field_simp
  ring

/-- In sublimation, the curvature 1/nA − 1/(nA + mI) equals mI/(nA·(nA + mI)). -/
theorem sublimation_curvature_formula (mI r nA : ℝ) (hmI : 0 < mI) (hr : 0 < r) (hne : 1 - r ≠ 0) (hne1 : nA ≠ 0)
    (hne2 : nA + mI ≠ 0) (hne3 : nA * (nA + mI) ≠ 0) (enA : nA = mI * r / (1 - r)) :
    1 / nA - 1 / (nA + mI) = mI / (nA * (nA + mI)) := by
  subst enA
  field_simp
  ring

/-- The derivative of the equilibrium vapour amount mI·r/(1 − r) with respect to the carrier amount equals the value given by the shift formula: 1/(nA + mI) divided by the curvature 1/nA − 1/(nA + mI). -/
theorem sublimation_slope_agrees_with_shift_formula (mI r nA : ℝ) (hmI : 0 < mI) (hr : 0 < r) (hne : 1 - r ≠ 0)
    (hne1 : 1 / nA - 1 / (nA + mI) ≠ 0) (hne2 : nA + mI ≠ 0) (hne3 : nA ≠ 0)
    (enA : nA = mI * r / (1 - r)) :
    deriv (fun mI ↦ mI * r / (1 - r)) mI = 1 / (nA + mI) / (1 / nA - 1 / (nA + mI)) := by
  subst enA
  have hder : HasDerivAt (fun mI ↦ mI * r / (1 - r)) _ mI :=
    ((hasDerivAt_id' _).mul_const r).div_const (1 - r)
  rw [hder.deriv]
  grind

/-- At the carrier amount w·(1 − r)/r, the expression mI·r/(1 − r) for the equilibrium vapour amount equals the initial amount w of solid. -/
theorem carrier_amount_that_exhausts_solid (w r : ℝ) (hw : 0 < w) (hr : 0 < r) (hne : 1 - r ≠ 0) :
    w * (1 - r) / r * r / (1 - r) = w := by
  field_simp

/-- In units of a, the amounts 1 − x of WF₆, 3(1 − x) of H₂, 6x of HF and yy of helium add up to Nx = 4 + 2x + yy. -/
theorem tungsten_deposition_total_gas (yy x Nx : ℝ) (hyy : 0 < yy) (hx : 0 < x) (eNx : Nx = 4 + 2 * x + yy) :
    1 - x + 3 * (1 - x) + 6 * x + yy = Nx := by
  subst eNx
  ring

/-- The reaction quotient formed from the partial pressures of HF, WF₆ and H₂ simplifies to Qx = 12³·x⁶·pr²/((1 − x)⁴·Nx²). -/
theorem tungsten_deposition_reaction_quotient (pr yy x Nx Qx : ℝ) (hpr : 0 < pr) (hyy : 0 < yy) (hx : 0 < x)
    (hne : (1 - x) * pr / Nx * (3 * (1 - x) * pr / Nx) ^ 3 ≠ 0)
    (hne1 : (1 - x) ^ 4 * Nx ^ 2 ≠ 0) (eNx : Nx = 4 + 2 * x + yy)
    (eQx : Qx = (6 * x * pr / Nx) ^ 6 / ((1 - x) * pr / Nx * (3 * (1 - x) * pr / Nx) ^ 3)) :
    Qx = 12 ^ 3 * x ^ 6 * pr ^ 2 / ((1 - x) ^ 4 * Nx ^ 2) := by
  subst eQx eNx
  field_simp
  ring

/-- The contributions of WF₆, H₂ and HF to a·Σvᵢ²/mᵢ add up to 4/(1 − x) + 6/x. -/
theorem tungsten_deposition_squared_coefficient_sum (x : ℝ) (hx : 0 < x) (hne : 1 - x ≠ 0) (hne1 : 3 * (1 - x) ≠ 0) :
    1 / (1 - x) + 9 / (3 * (1 - x)) + 36 / (6 * x) = 4 / (1 - x) + 6 / x := by
  field_simp
  ring

/-- For tungsten deposition, the shift formula's expression for the slope of the conversion x with respect to the helium ratio yy, (2/Nx)/(4/(1 − x) + 6/x − 4/Nx), equals 1/(Nx·(2/(1 − x) + 3/x) − 2), provided the denominators are nonzero. -/
theorem tungsten_deposition_shift_formula_simplifies (yy x Nx : ℝ) (hyy : 0 < yy) (hx : 0 < x) (hne : 4 / (1 - x) + 6 / x - 4 / Nx ≠ 0)
    (hne1 : 1 - x ≠ 0) (hne2 : Nx * (2 / (1 - x) + 3 / x) - 2 ≠ 0)
    (eNx : Nx = 4 + 2 * x + yy) :
    2 / Nx / (4 / (1 - x) + 6 / x - 4 / Nx) = 1 / (Nx * (2 / (1 - x) + 3 / x) - 2) := by
  subst eNx
  grind

end DilutionOfAGasSolidEquilibrium
